import Mathlib

/-!
# Fermi energy and density of states of a two-dimensional Rashba gas

Noninteracting electrons in a plane at zero temperature have two branches with energies hb²k²/(2·mass) ± al·k, where k is the wave number. Here mass is the electron's effective mass, al the Rashba spin–orbit coupling, hb the reduced Planck constant and dens the number of electrons per area. Energies are measured from the crossing of the branches at k = 0.

The scales are the wave number k₀ = mass·al/hb², the energy E_R = mass·al²/(2·hb²), which is the depth of the band minimum below the crossing, and the density of states D₀ = mass/(π·hb²). The ratio ν = π·dens·hb⁴/(mass²·al²) is the density divided by its value when the Fermi level is at the crossing. The variable x is the Fermi energy divided by E_R. The expressions for the Fermi energy and the density of states in terms of ν are premises.
-/

open Real

namespace FermiEnergyAndDensityOfStates

/-- Above the crossing, the filled discs of the two branches have radii √(1 + x) + 1 and √(1 + x) − 1 in units of k₀, which gives ν as a function of x. Twice the derivative of ν with respect to x, which is the density of states in units of D₀, equals 1. -/
theorem density_of_states_constant_above_crossing (x : ℝ) (hx : 0 < x) :
    2 * deriv (fun x ↦ ((√(1 + x) + 1) ^ 2 + (√(1 + x) - 1) ^ 2) / 4) x = 1 := by
  have hder : HasDerivAt (fun x ↦ ((√(1 + x) + 1) ^ 2 + (√(1 + x) - 1) ^ 2) / 4) _ x :=
    ((((((hasDerivAt_id' _).const_add 1).sqrt (by positivity)).add_const 1).fun_pow 2).fun_add (((((hasDerivAt_id' _).const_add 1).sqrt (by positivity)).sub_const 1).fun_pow 2)).div_const 4
  rw [hder.deriv]
  field_simp
  ring

/-- The expression E_R(2ν − 2), the Fermi energy when the Fermi level is above the crossing, equals π·hb²·dens/mass − mass·al²/hb². -/
theorem fermi_energy_above_crossing_in_parameters (mass al hb dens : ℝ) (hmass : 0 < mass) (hal : 0 < al) (hhb : 0 < hb) (hdens : 0 < dens) :
    mass * al ^ 2 / (2 * hb ^ 2) * (2 * π * dens * hb ^ 4 / (mass ^ 2 * al ^ 2) - 2) = π * hb ^ 2 * dens / mass - mass * al ^ 2 / hb ^ 2 := by
  field_simp

/-- The expression E_R(ν² − 1), the Fermi energy when the Fermi level is below the crossing, equals −E_R plus a term proportional to the square of the density, π²·hb⁶·dens²/(2·mass³·al²). -/
theorem fermi_energy_below_crossing_in_parameters (mass al hb dens : ℝ) (hmass : 0 < mass) (hal : 0 < al) (hhb : 0 < hb) (hdens : 0 < dens) :
    mass * al ^ 2 / (2 * hb ^ 2) * ((π * dens * hb ^ 4 / (mass ^ 2 * al ^ 2)) ^ 2 - 1) = (-mass) * al ^ 2 / (2 * hb ^ 2) + π ^ 2 * hb ^ 6 * dens ^ 2 / (2 * mass ^ 3 * al ^ 2) := by
  field_simp
  ring

/-- The expression D₀/ν, the density of states at a Fermi level below the crossing, equals mass³·al²/(π²·hb⁶·dens). -/
theorem fermi_level_density_of_states_below_crossing (mass al hb dens : ℝ) (hmass : 0 < mass) (hal : 0 < al) (hhb : 0 < hb) (hdens : 0 < dens) :
    mass / (π * hb ^ 2) / (π * dens * hb ^ 4 / (mass ^ 2 * al ^ 2)) = mass ^ 3 * al ^ 2 / (π ^ 2 * hb ^ 6 * dens) := by
  field_simp

end FermiEnergyAndDensityOfStates
